import Mathlib

/-!
# Plasmon dispersion of a two-dimensional electron sheet

An electron sheet at zero temperature lies between vacuum and a substrate of dielectric constant εₛ. In linear response with a local, adiabatic exchange-correlation kernel f_xc, a plasmon of wave number qq and angular frequency ω satisfies (V + f_xc)χ₀ = 1. Here χ₀ is the Kohn–Sham density response, V = 2π·CC/qq the Coulomb interaction, and CC = e²/(4πε₀ε) with ε = (1 + εₛ)/2.

For a parabolic band with Fermi wave number k_F, Fermi velocity v_F and density of states per area N₀, set ss = qq/(2k_F), gg = N₀(V + f_xc) and λ = 1 + 1/gg. Above the electron–hole continuum, the mode condition gives (ω/(v_F·qq))² = λ²/(λ² − 1) + ss²λ².

For doped graphene with Fermi energy EE, only V and the intraband response χ₀ = EE·qq²/(π·hb²ω²) are kept at long wavelengths; hb is ħ. These physical relations are premises of the algebra below.
-/

open Real

namespace PlasmonDispersionOfATwoDimensional

/-- For positive ss and gg, with λ = 1 + 1/gg and λ² ≠ 1, the expression λ²/(λ² − 1) + ss²λ² for (ω/(v_F·qq))² equals (1 + gg)²·[1/(1 + 2gg) + ss²/gg²]. -/
theorem parabolic_dispersion_in_terms_of_coupling (ss gg : ℝ) (hss : 0 < ss) (hgg : 0 < gg) (hne : (1 + 1 / gg) ^ 2 - 1 ≠ 0) :
    (1 + 1 / gg) ^ 2 / ((1 + 1 / gg) ^ 2 - 1) + ss ^ 2 * (1 + 1 / gg) ^ 2 = (1 + gg) ^ 2 * (1 / (1 + 2 * gg) + ss ^ 2 / gg ^ 2) := by
  grind

/-- For positive coupling gg, the factor (1 + gg)²/(1 + 2gg) in the parabolic-band dispersion is the sum of gg/2, the constant 3/4 and the remainder 1/(4(1 + 2gg)). -/
theorem dispersion_factor_splits_into_linear_part_and_remainder (gg : ℝ) (hgg : 0 < gg) :
    (1 + gg) ^ 2 / (1 + 2 * gg) = gg / 2 + 3 / 4 + 1 / (4 * (1 + 2 * gg)) := by
  field_simp
  ring

/-- For positive qq, CC, EE and hb, the Coulomb interaction 2π·CC/qq times graphene's leading intraband response EE·qq²/(π·hb²ω²) equals 1 at ω² = 2·CC·EE·qq/hb². -/
theorem graphene_sqrt_q_frequency_satisfies_leading_mode_condition (qq CC EE hb : ℝ) (hqq : 0 < qq) (hCC : 0 < CC) (hEE : 0 < EE) (hhb : 0 < hb) :
    2 * π * CC / qq * EE * qq ^ 2 / (π * hb ^ 2 * (2 * CC * EE * qq / hb ^ 2)) = 1 := by
  field_simp

end PlasmonDispersionOfATwoDimensional
